import Mathlib

/-!
# Separating interface charges from the work-function difference using flat-band voltages

A planar Pt/ZrO₂/SiO₂/n-Si capacitor has linear insulators with sheet charges per area q1 (Si/SiO₂ interface) and q2 (SiO₂/ZrO₂ interface). The SiO₂ has thickness ti and absolute permittivity eo; Th is the ZrO₂ equivalent thickness (thickness times eo over ZrO₂ permittivity); ph is the metal minus semiconductor work function, divided by the elementary charge. With q1, q2, ph independent of bias and thicknesses, the flat-band voltage is taken as Vf = ph − (q1·(ti+Th)+q2·Th)/eo: each sheet contributes minus its charge times its equivalent distance from the gate, over eo. VfB is the flat-band voltage with tb replacing ti, VfC with Tp replacing Th; ss = (VfB−Vf)/(tb−ti) and rr = (VfC−Vf)/(Tp−Th). dq is a change in q2. A dipole layer has sheet charges +P at the SiO₂/ZrO₂ interface and −P a distance aa into the SiO₂.
-/

open Real

namespace SeparatingInterfaceChargesFromTheWork

/-- At fixed Th, the derivative of the flat-band voltage with respect to the interlayer thickness ti is −q1/eo. -/
theorem flat_band_slope_in_interlayer_thickness (ti Th eo ph q1 q2 : ℝ) (hti : 0 < ti) (hTh : 0 < Th) (heo : 0 < eo) :
    deriv (fun ti ↦ ph - (q1 * (ti + Th) + q2 * Th) / eo) ti = (-q1) / eo := by
  have hder : HasDerivAt (fun ti ↦ ph - (q1 * (ti + Th) + q2 * Th) / eo) _ ti :=
    (((((hasDerivAt_id' _).add_const Th).const_mul q1).add_const (q2 * Th)).div_const eo).const_sub ph
  rw [hder.deriv]
  ring

/-- Extrapolating the flat-band voltage linearly in ti, at fixed Th, to zero total equivalent thickness ti + Th gives ph − q2·Th/eo, which contains q2 but not q1. -/
theorem flat_band_intercept_at_zero_total_equivalent_thickness (ti Th eo ph q1 q2 Vf : ℝ) (hti : 0 < ti) (hTh : 0 < Th) (heo : 0 < eo)
    (eVf : Vf = ph - (q1 * (ti + Th) + q2 * Th) / eo) :
    Vf - (ti + Th) * deriv (fun ti ↦ ph - (q1 * (ti + Th) + q2 * Th) / eo) ti = ph - q2 * Th / eo := by
  subst eVf
  have hder : HasDerivAt (fun ti ↦ ph - (q1 * (ti + Th) + q2 * Th) / eo) _ ti :=
    (((((hasDerivAt_id' _).add_const Th).const_mul q1).add_const (q2 * Th)).div_const eo).const_sub ph
  rw [hder.deriv]
  ring

/-- Replacing q2 by q2 + dq and ph by ph + dq·Th/eo leaves the flat-band voltage unchanged at any interlayer thickness ti. -/
theorem flat_band_invariant_under_joint_charge_and_work_function_shift (ti Th eo ph q1 q2 dq Vf : ℝ) (hti : 0 < ti) (hTh : 0 < Th) (heo : 0 < eo)
    (eVf : Vf = ph - (q1 * (ti + Th) + q2 * Th) / eo) :
    ph + dq * Th / eo - (q1 * (ti + Th) + (q2 + dq) * Th) / eo = Vf := by
  subst eVf
  ring

/-- For two capacitors with the same Th and different interlayer thicknesses ti and tb, the flat-band slope ss gives the charge at the Si/SiO₂ interface: q1 = −eo·ss. -/
theorem silicon_interface_charge_from_two_terraces (ti Th eo tb ph q1 q2 Vf VfB ss : ℝ) (hti : 0 < ti) (hTh : 0 < Th) (heo : 0 < eo)
    (htb : 0 < tb) (hne : tb - ti ≠ 0) (eVf : Vf = ph - (q1 * (ti + Th) + q2 * Th) / eo)
    (eVfB : VfB = ph - (q1 * (tb + Th) + q2 * Th) / eo) (ess : ss = (VfB - Vf) / (tb - ti)) :
    (-eo) * ss = q1 := by
  subst ess eVfB eVf
  field_simp
  ring

/-- For three capacitors with thicknesses (ti, Th), (tb, Th) and (ti, Tp), where tb ≠ ti and Tp ≠ Th, the two flat-band slopes give the charge at the SiO₂/ZrO₂ interface: q2 = eo·(ss − rr). -/
theorem oxide_interface_charge_from_three_capacitors (ti Th eo tb Tp ph q1 q2 Vf VfC rr VfB ss : ℝ) (hti : 0 < ti) (hTh : 0 < Th)
    (heo : 0 < eo) (htb : 0 < tb) (hTp : 0 < Tp) (hne : Tp - Th ≠ 0) (hne1 : tb - ti ≠ 0)
    (eVf : Vf = ph - (q1 * (ti + Th) + q2 * Th) / eo)
    (eVfC : VfC = ph - (q1 * (ti + Tp) + q2 * Tp) / eo) (err : rr = (VfC - Vf) / (Tp - Th))
    (eVfB : VfB = ph - (q1 * (tb + Th) + q2 * Th) / eo) (ess : ss = (VfB - Vf) / (tb - ti)) :
    eo * (ss - rr) = q2 := by
  subst ess eVfB err eVfC eVf
  field_simp
  ring

/-- For three capacitors with thicknesses (ti, Th), (tb, Th) and (ti, Tp), where tb ≠ ti and Tp ≠ Th, the work-function difference in volts is ph = Vf − ss·ti − rr·Th. -/
theorem work_function_difference_from_three_capacitors (ti Th eo tb Tp ph q1 q2 Vf VfC rr VfB ss : ℝ) (hti : 0 < ti) (hTh : 0 < Th)
    (heo : 0 < eo) (htb : 0 < tb) (hTp : 0 < Tp) (hne : Tp - Th ≠ 0) (hne1 : tb - ti ≠ 0)
    (eVf : Vf = ph - (q1 * (ti + Th) + q2 * Th) / eo)
    (eVfC : VfC = ph - (q1 * (ti + Tp) + q2 * Tp) / eo) (err : rr = (VfC - Vf) / (Tp - Th))
    (eVfB : VfB = ph - (q1 * (tb + Th) + q2 * Th) / eo) (ess : ss = (VfB - Vf) / (tb - ti)) :
    Vf - ss * ti - rr * Th = ph := by
  subst ess eVfB err eVfC eVf
  field_simp
  ring

/-- The flat-band contributions of a sheet −P at equivalent distance Th + aa from the gate and a sheet +P at equivalent distance Th add up to P·aa/eo, independently of Th. -/
theorem dipole_flat_band_shift_independent_of_equivalent_thickness (Th eo aa P : ℝ) (hTh : 0 < Th) (heo : 0 < eo) (haa : 0 < aa) :
    (-((-P) * (Th + aa) + P * Th)) / eo = P * aa / eo := by
  ring

end SeparatingInterfaceChargesFromTheWork
